import Mathlib

/-!
# Charge structure factor of a compensated semiconductor with partly ionised donors

In a compensated n-type semiconductor, donors and acceptors occupy fixed, independent random sites. Every acceptor has charge −1, and each donor has charge 0 or +1, in units of the elementary charge. The donor charges are in thermal equilibrium and respond linearly to the potential. Free carriers are neglected.

n is the number of donors per volume and p the ionised fraction of the donors. By neutrality, n·p is also the number of acceptors per volume. q is the wavenumber and k0 the inverse screening length. Sq is the structure factor of the total charge of donors and acceptors at q: the mean squared modulus of the charge's Fourier amplitude, divided by the volume. Its formula in terms of n, p, q and k0 is taken as given.
-/

open Real

namespace ChargeStructureFactorOfACompensated

/-- The structure factor Sq minus 2·n·p·q⁴/(q² + k0²)², the value for 2·n·p independent charges per volume that are each screened, equals n·p·(1 − p)·q²·k0²/(q² + k0²)². -/
theorem structure_factor_sub_independently_screened_charges (p q k0 n Sq : ℝ) (hp : 0 < p) (hq : 0 < q) (hk0 : 0 < k0) (hn : 0 < n)
    (eSq : Sq = n * p * (1 - p) * q ^ 2 / (q ^ 2 + k0 ^ 2) + (n * p + n * p ^ 2) * q ^ 4 / (q ^ 2 + k0 ^ 2) ^ 2) :
    Sq - 2 * n * p * q ^ 4 / (q ^ 2 + k0 ^ 2) ^ 2 = n * p * (1 - p) * q ^ 2 * k0 ^ 2 / (q ^ 2 + k0 ^ 2) ^ 2 := by
  subst eSq
  field_simp
  ring

/-- At a wavenumber equal to the inverse screening length k0, the formula for the structure factor gives n·p·(3 − p)/4. -/
theorem structure_factor_at_inverse_screening_length (p k0 n : ℝ) (hp : 0 < p) (hk0 : 0 < k0) (hn : 0 < n) :
    n * p * (1 - p) * k0 ^ 2 / (k0 ^ 2 + k0 ^ 2) + (n * p + n * p ^ 2) * k0 ^ 4 / (k0 ^ 2 + k0 ^ 2) ^ 2 = n * p * (3 - p) / 4 := by
  field_simp
  ring

end ChargeStructureFactorOfACompensated
